import Mathlib

/-!
# Heat flux and temperature noise at the heated face of a die

A laterally unbounded die has thickness dd and constant isotropic conductivity kk. A steady heat flux enters the face z = 0, and the back z = dd is held at the reference temperature. By Laplace's equation, a mode of the temperature rise with lateral wavenumber s and unit surface amplitude has the depth profile sinh(s(dd − z))/sinh(s·dd). Fourier's law gives the flux as −kk times its z-derivative.

The surface rise is measured by thermoreflectance: the relative reflectance change is kp times the rise. From a pixel's counts Na in a heated exposure and Nb in an unheated one, the rise is estimated as (Na/Nb − 1)/kp. The counts are independent Poisson variables, each taken to have mean and variance Nc (large counts, small reflectance change), and their noise is propagated to first order. The quantities s, kk, dd, Nc and kp are taken positive.
-/

open Real

namespace HeatFluxAndTemperatureNoiseAt

/-- For the mode with unit surface amplitude, −kk times the z-derivative of the temperature profile at z = 0, the flux entering the heated face, equals kk·s/tanh(s·dd). -/
theorem surface_flux_of_unit_temperature_mode (s kk dd : ℝ) (hs : 0 < s) (hkk : 0 < kk) (hdd : 0 < dd) :
    (-kk) * deriv (fun z ↦ sinh (s * (dd - z)) / sinh (s * dd)) 0 = kk * s / tanh (s * dd) := by
  have hder : HasDerivAt (fun z ↦ sinh (s * (dd - z)) / sinh (s * dd)) _ 0 :=
    (((hasDerivAt_id' _).const_sub dd).const_mul s).sinh.div_const (sinh (s * dd))
  rw [hder.deriv]
  simp only [Real.sinh_eq, Real.cosh_eq, Real.tanh_eq_sinh_div_cosh]
  field_simp
  ring

/-- The squared derivatives of the temperature estimate (Na/Nb − 1)/kp with respect to Na and to Nb, taken at Na = Nb = Nc and each weighted by the Poisson variance Nc, sum to 2/(Nc·kp²). -/
theorem propagated_shot_noise_variance_of_temperature_estimate (Nc kp : ℝ) (hNc : 0 < Nc) (hkp : 0 < kp) :
    Nc * (deriv (fun Na ↦ (Na / Nc - 1) / kp) Nc) ^ 2 + Nc * (deriv (fun Nb ↦ (Nc / Nb - 1) / kp) Nc) ^ 2 = 2 / (Nc * kp ^ 2) := by
  have hder1 : HasDerivAt (fun Na ↦ (Na / Nc - 1) / kp) _ Nc :=
    (((hasDerivAt_id' _).div_const Nc).sub_const 1).div_const kp
  have hder2 : HasDerivAt (fun Nb ↦ (Nc / Nb - 1) / kp) _ Nc :=
    (((hasDerivAt_const _ Nc).fun_div (hasDerivAt_id' _) (by positivity)).sub_const 1).div_const kp
  rw [hder1.deriv, hder2.deriv]
  field_simp
  ring

end HeatFluxAndTemperatureNoiseAt
